import Mathlib

/-!
# Phonon drag in a two-dimensional electron gas

A temperature gradient makes bulk longitudinal phonons (frequency vs·Qt, mean free path Ls) drag a degenerate two-dimensional electron gas. In units of thermal energy, p is the lower electron state's height above the chemical potential and x the gap to the upper state. w is phonon energy over Boltzmann constant; T and Ts are temperature. vs: sound speed; rh: crystal density; Xs: deformation potential; mq, el, gg, ns, kf: electron mass, charge magnitude, degeneracy, sheet density, Fermi wave number; hb, kb: reduced Planck and Boltzmann constants; Qt, q: total and in-plane phonon wave numbers; NN = N(N+1), dN = ∂N/∂Ts for Bose occupation N; Zz: squared form factor over squared screening function; sc = √(1−(q/2kf)²); Msq: squared coupling times crystal volume; esum: electron-state sum in Gam, per area; Gam: net absorption rate per excess phonon, times crystal thickness.
-/

open Real

namespace PhononDragInATwoDimensional

/-- For two electron states above the chemical potential, separated by a positive energy gap, the occupation of the upper state times the vacancy of the lower one equals the lower occupation minus the upper one, divided by exp x − 1. -/
theorem fermi_product_eq_fermi_difference_div_exp_sub_one (x p : ℝ) (hx : 0 < x) (hp : 0 < p) (hne : exp x - 1 ≠ 0) :
    1 / (exp (p + x) + 1) * (1 - 1 / (exp p + 1)) = (1 / (exp p + 1) - 1 / (exp (p + x) + 1)) / (exp x - 1) := by
  simp only [Real.exp_add, Real.exp_sub, Real.exp_neg]
  field_simp
  ring

/-- For positive w and T, the derivative of the Bose occupation 1/(exp(w/T) − 1) with respect to T equals −w/T times its derivative with respect to w. -/
theorem bose_temperature_deriv_eq_neg_ratio_mul_energy_deriv (w T : ℝ) (hw : 0 < w) (hT : 0 < T) (hne : exp (w / T) - 1 ≠ 0) :
    deriv (fun T ↦ 1 / (exp (w / T) - 1)) T = (-(w / T)) * deriv (fun w ↦ 1 / (exp (w / T) - 1)) w := by
  have hder1 : HasDerivAt (fun T ↦ 1 / (exp (w / T) - 1)) _ T :=
    (hasDerivAt_const _ 1).fun_div (((hasDerivAt_const _ w).fun_div (hasDerivAt_id' _) (by positivity)).exp.sub_const 1) hne
  have hder2 : HasDerivAt (fun w ↦ 1 / (exp (w / T) - 1)) _ w :=
    (hasDerivAt_const _ 1).fun_div (((hasDerivAt_id' _).div_const T).exp.sub_const 1) hne
  rw [hder1.deriv, hder2.deriv]
  ring

/-- With the stated expressions for the coupling, the electron sum, the sheet density and dN inserted, the integrand of the sign-reversed drag thermopower, taken over in-plane and perpendicular phonon wave numbers, equals the explicit expression on the right. -/
theorem drag_thermopower_integrand_eq_explicit_form (Ls Xs mq vs rh kf q Qt gg hb el kb Ts NN Zz sc Msq esum Gam dN ns : ℝ) (hLs : 0 < Ls)
    (hXs : 0 < Xs) (hmq : 0 < mq) (hvs : 0 < vs) (hrh : 0 < rh) (hkf : 0 < kf) (hq : 0 < q)
    (hQt : 0 < Qt) (hgg : 0 < gg) (hhb : 0 < hb) (hel : 0 < el) (hkb : 0 < kb) (hTs : 0 < Ts)
    (hNN : 0 < NN) (hZz : 0 < Zz) (hsc : 0 < sc)
    (eMsq : Msq = hb * Xs ^ 2 * Qt ^ 2 * Zz / (2 * rh * vs * Qt))
    (eesum : esum = gg * mq ^ 2 * vs * Qt / (2 * π ^ 2 * hb ^ 3 * q * kf * sc))
    (eGam : Gam = 2 * π / hb * Msq * esum) (edN : dN = hb * vs * Qt / (kb * Ts ^ 2) * NN)
    (ens : ns = gg * kf ^ 2 / (4 * π)) :
    Ls / (2 * ns * el) * q / (4 * π ^ 2) * hb * q ^ 2 / Qt * dN * Gam = Ls * Xs ^ 2 * mq ^ 2 * vs / (4 * π ^ 2 * el * rh * hb * kf ^ 3 * kb * Ts ^ 2) * q ^ 2 * Qt ^ 2 * Zz * NN / sc := by
  subst ens edN eGam eesum eMsq
  field_simp
  ring

/-- The factor Ls·Xs²·mq²·vs/(4π²·el·rh·hb·kf³·kb), multiplied by (2kf)⁶ and divided by the square of the temperature 2·hb·vs·kf/kb, equals 4·Ls·Xs²·mq²·kf·kb/(π²·el·rh·hb³·vs). -/
theorem drag_prefactor_in_scaled_variables (Ls Xs mq vs rh kf hb el kb : ℝ) (hLs : 0 < Ls) (hXs : 0 < Xs) (hmq : 0 < mq)
    (hvs : 0 < vs) (hrh : 0 < rh) (hkf : 0 < kf) (hhb : 0 < hb) (hel : 0 < el) (hkb : 0 < kb) :
    Ls * Xs ^ 2 * mq ^ 2 * vs * (2 * kf) ^ 6 / (4 * π ^ 2 * el * rh * hb * kf ^ 3 * kb * (2 * hb * vs * kf / kb) ^ 2) = 4 * Ls * Xs ^ 2 * mq ^ 2 * kf * kb / (π ^ 2 * el * rh * hb ^ 3 * vs) := by
  field_simp
  ring

end PhononDragInATwoDimensional
